import Mathlib

/-!
# Boron segregation during silicon epitaxy: surface balance after closing and opening the source

A silicon film is doped with boron during epitaxy. The crystal takes up boron in proportion to what lies on the growth surface: the built-in concentration (atoms per volume) is the surface density (atoms per area) divided by a constant segregation length L. No boron desorbs, and built-in boron stays at its height.

In the first theorem the boron source is closed, so no new boron arrives. Here z is the thickness grown since the closure, n is the surface density at the closure, and n·exp(−z/L) is the surface density at thickness z.

In the second theorem the source is opened on a boron-free surface and supplies P atoms per volume of grown film; P is also the plateau concentration. Here z is the thickness grown since the opening, and P·L·(1 − exp(−z/L)) is the surface density.

Derivatives are with respect to z; z, L, n and P are positive.
-/

open Real

namespace BoronSegregationDuringSiliconEpitaxySurface

/-- After the source is closed, the derivative of the surface density n·exp(−z/L) with respect to the grown thickness z equals minus the built-in concentration n·exp(−z/L)/L. -/
theorem tail_surface_density_satisfies_balance (z L n : ℝ) (hz : 0 < z) (hL : 0 < L) (hn : 0 < n) :
    deriv (fun z ↦ n * exp ((-z) / L)) z = (-n) * exp ((-z) / L) / L := by
  have hder : HasDerivAt (fun z ↦ n * exp ((-z) / L)) _ z :=
    ((hasDerivAt_id' _).fun_neg.div_const L).exp.const_mul n
  rw [hder.deriv]
  ring

/-- After the source is opened, the derivative of the surface density P·L·(1 − exp(−z/L)) with respect to the grown thickness z equals the supply P minus the built-in concentration P·(1 − exp(−z/L)). -/
theorem leading_edge_surface_density_satisfies_balance (z L P : ℝ) (hz : 0 < z) (hL : 0 < L) (hP : 0 < P) :
    deriv (fun z ↦ P * L * (1 - exp ((-z) / L))) z = P - P * (1 - exp ((-z) / L)) := by
  have hder : HasDerivAt (fun z ↦ P * L * (1 - exp ((-z) / L))) _ z :=
    (((hasDerivAt_id' _).fun_neg.div_const L).exp.const_sub 1).const_mul (P * L)
  rw [hder.deriv]
  field_simp
  ring

end BoronSegregationDuringSiliconEpitaxySurface
